import Mathlib

/-!
# Oscillator strength, emission rate and line strength of an s–p transition

One nonrelativistic electron moves in a fixed, local, central potential; its spin couples to neither orbit nor field. In atomic units, W is the spacing ω between a lower s level i and an upper p level k, gk is the upper level's weight 2J+1, and aa is the fine-structure constant α. MM is the modulus of the amplitude M = ⟨p_z|exp(iqx)(−i∂_z)|s⟩, with photon wavenumber q = αω. dd is the radial dipole integral ∫R_p R_s r³ dr of the real, normalised radial functions, so the line strength is S = gk·dd²/3. All these variables are taken positive.

The golden-rule results are premises: g_i·f = 2·gk·|M|²/(3W) and A = (4/3)·aa³·W·|M|², with g_i the lower level's weight, f the absorption oscillator strength and A the spontaneous emission rate. For a field uniform across the atom, exp(iqx) = 1, the amplitude is taken as given: |M|² = W²·dd²/3.
-/

open Real

namespace OscillatorStrengthEmissionRateAndLine

/-- With the uniform-field value |M|² = W²·dd²/3, the golden-rule expression for g_i·f equals (2/3)·W·S, where S = gk·dd²/3. -/
theorem weighted_oscillator_strength_in_uniform_field (W gk dd : ℝ) (hW : 0 < W) (hgk : 0 < gk) (hdd : 0 < dd) :
    2 * gk * (W ^ 2 * dd ^ 2 / 3) / (3 * W) = 2 / 3 * W * (gk * dd ^ 2 / 3) := by
  field_simp

/-- With the uniform-field value |M|² = W²·dd²/3, the golden-rule expression for gk·A equals (4/3)·aa³·W³·S, where S = gk·dd²/3. -/
theorem weighted_emission_rate_in_uniform_field (W gk dd aa : ℝ) (hW : 0 < W) (hgk : 0 < gk) (hdd : 0 < dd) (haa : 0 < aa) :
    gk * 4 / 3 * aa ^ 3 * W * (W ^ 2 * dd ^ 2 / 3) = 4 / 3 * aa ^ 3 * W ^ 3 * (gk * dd ^ 2 / 3) := by
  ring

/-- The ratio of the golden-rule expressions for gk·A and g_i·f equals 2·aa³·W², whatever the positive value of the amplitude's modulus MM. -/
theorem emission_rate_to_oscillator_strength_ratio_independent_of_amplitude (W gk aa MM : ℝ) (hW : 0 < W) (hgk : 0 < gk) (haa : 0 < aa) (hMM : 0 < MM) :
    gk * (4 / 3 * aa ^ 3 * W * MM ^ 2) / (2 * gk * MM ^ 2 / (3 * W)) = 2 * aa ^ 3 * W ^ 2 := by
  field_simp
  ring

end OscillatorStrengthEmissionRateAndLine
